import Mathlib

/-!
# Fourier and octahedron identities for pair couplings on the fcc cation lattice of GaInAs

In GaₓIn₁₋ₓAs (xs = x), cations with occupation +1 (Ga) or −1 (In) fill a rigid fcc lattice of cube edge a. First and second neighbours have pair couplings j1 and j2, positive values favouring unlike neighbours. JG and JX are the couplings' Fourier transform J(k) at Γ (k → 0, clustering) and X (k = (2π/a)(1,0,0), CuAu order); c1, c2, c3 are cos(k₁a/2), cos(k₂a/2), cos(k₃a/2). In mean field, a wave with J(k) < 0 destabilises the random alloy below k_BT = −4x(1−x)J(k).

In an octahedron of cation sites, (d1,d2), (d3,d4), (d5,d6) are the departures of mean occupation from 2x−1 at the ends of the three diagonals; u1, u2, u3 are these pairs' sums. woct is one octahedron's term w in the departures' pair energy, −3·j2·Σ_sites d² + Σ_octahedra w. wG, wW, wX are w/ε² for departures ±ε in clustering (away from interfaces), chalcopyrite and CuAu patterns.
-/

open Real

namespace FourierAndOctahedronIdentitiesForPair

/-- At Γ, the Fourier sum of the couplings over the twelve first and six second neighbours equals 12·j1 + 6·j2. -/
theorem coupling_transform_at_gamma (j1 j2 JG : ℝ)
    (eJG : JG = 2 * j1 * (cos (0 + 0) + cos (0 - 0) + cos (0 + 0) + cos (0 - 0) + cos (0 + 0) + cos (0 - 0)) + 2 * j2 * (cos (2 * 0) + cos (2 * 0) + cos (2 * 0))) :
    JG = 12 * j1 + 6 * j2 := by
  subst eJG
  simp
  ring

/-- At X, the wave vector of CuAu order, the Fourier sum of the couplings equals −4·j1 + 6·j2. -/
theorem coupling_transform_at_x_point (j1 j2 JX : ℝ)
    (eJX : JX = 2 * j1 * (cos (π + 0) + cos (π - 0) + cos (0 + 0) + cos (0 - 0) + cos (0 + π) + cos (0 - π)) + 2 * j2 * (cos (2 * π) + cos (2 * 0) + cos (2 * 0))) :
    JX = (-4) * j1 + 6 * j2 := by
  subst eJX
  simp
  ring

/-- The sum of squares Cc of c1, c2, c3 equals (Sc² + Dc)/3, where Sc is their sum and Dc is the sum of their squared pairwise differences. -/
theorem sum_of_squares_from_sum_and_differences (c1 c2 c3 Cc Dc Sc : ℝ) (eCc : Cc = c1 ^ 2 + c2 ^ 2 + c3 ^ 2)
    (eDc : Dc = (c1 - c2) ^ 2 + (c2 - c3) ^ 2 + (c3 - c1) ^ 2) (eSc : Sc = c1 + c2 + c3) :
    Cc = (Sc ^ 2 + Dc) / 3 := by
  subst eSc eDc eCc
  ring

/-- The sum Pc of the pairwise products of c1, c2, c3 equals (2·Sc² − Dc)/6, where Sc is their sum and Dc is the sum of their squared pairwise differences. -/
theorem pair_products_from_sum_and_differences (c1 c2 c3 Dc Pc Sc : ℝ) (eDc : Dc = (c1 - c2) ^ 2 + (c2 - c3) ^ 2 + (c3 - c1) ^ 2)
    (ePc : Pc = c1 * c2 + c2 * c3 + c3 * c1) (eSc : Sc = c1 + c2 + c3) :
    Pc = (2 * Sc ^ 2 - Dc) / 6 := by
  subst eSc ePc eDc
  ring

/-- The octahedron term, written as squares with coefficients (j1 + j2)/6 and (2·j2 − j1)/12, equals j1/2 times the sum of the pairwise products of u1, u2, u3 plus j2/2 times the sum of their squares. -/
theorem octahedron_term_completed_squares_expand (j1 j2 u1 u2 u3 woct : ℝ)
    (ewoct : woct = (j1 + j2) / 6 * (u1 + u2 + u3) ^ 2 + (2 * j2 - j1) / 12 * ((u1 - u2) ^ 2 + (u2 - u3) ^ 2 + (u3 - u1) ^ 2)) :
    woct = j1 / 2 * (u1 * u2 + u2 * u3 + u3 * u1) + j2 / 2 * (u1 ^ 2 + u2 ^ 2 + u3 ^ 2) := by
  subst ewoct
  ring

/-- In one octahedron, j1/2 times the sum of the products of departures along the twelve edges (called edges), plus j2 times the sum along the three diagonals, equals the octahedron term w in completed-square form minus j2/2 times the sum of the six squared departures. -/
theorem octahedron_pair_energy_decomposition (j1 j2 d1 d2 d3 d4 d5 d6 edges : ℝ)
    (eedges : edges = d1 * d3 + d1 * d4 + d2 * d3 + d2 * d4 + d1 * d5 + d1 * d6 + d2 * d5 + d2 * d6 + d3 * d5 + d3 * d6 + d4 * d5 + d4 * d6) :
    j1 / 2 * edges + j2 * (d1 * d2 + d3 * d4 + d5 * d6) = (j1 + j2) / 6 * (d1 + d2 + (d3 + d4) + (d5 + d6)) ^ 2 + (2 * j2 - j1) / 12 * ((d1 + d2 - (d3 + d4)) ^ 2 + (d3 + d4 - (d5 + d6)) ^ 2 + (d5 + d6 - (d1 + d2)) ^ 2) - j2 / 2 * (d1 ^ 2 + d2 ^ 2 + d3 ^ 2 + d4 ^ 2 + d5 ^ 2 + d6 ^ 2) := by
  subst eedges
  ring

/-- For the diagonal sums (2, 2, 2) in units of ε, as inside a uniform Ga-rich region, the octahedron term is 6(j1 + j2) in units of ε². -/
theorem octahedron_term_for_clustering (j1 j2 wG : ℝ)
    (ewG : wG = (j1 + j2) / 6 * (2 + 2 + 2) ^ 2 + (2 * j2 - j1) / 12 * ((2 - 2) ^ 2 + (2 - 2) ^ 2 + (2 - 2) ^ 2)) :
    wG = 6 * (j1 + j2) := by
  subst ewG
  ring

/-- For the diagonal sums (−2, 0, 2) of chalcopyrite order, in units of ε, the octahedron term is 2(2·j2 − j1) in units of ε². -/
theorem octahedron_term_for_chalcopyrite_order (j1 j2 wW : ℝ)
    (ewW : wW = (j1 + j2) / 6 * ((-2) + 0 + 2) ^ 2 + (2 * j2 - j1) / 12 * (((-2) - 0) ^ 2 + (0 - 2) ^ 2 + (2 - (-2)) ^ 2)) :
    wW = 2 * (2 * j2 - j1) := by
  subst ewW
  ring

/-- For the diagonal sums (−2, 2, 2) of CuAu order, in units of ε, the octahedron term is 2(3·j2 − j1) in units of ε². -/
theorem octahedron_term_for_cuau_order (j1 j2 wX : ℝ)
    (ewX : wX = (j1 + j2) / 6 * ((-2) + 2 + 2) ^ 2 + (2 * j2 - j1) / 12 * (((-2) - 2) ^ 2 + (2 - 2) ^ 2 + (2 - (-2)) ^ 2)) :
    wX = 2 * (3 * j2 - j1) := by
  subst ewX
  ring

/-- For clustering, the octahedron expression 8x(1−x)(3·j2 − wG) for k_BT at the instability equals the wave expression −4x(1−x)·JG. -/
theorem clustering_instability_expressions_agree (j1 j2 xs JG wG : ℝ) (hxs : 0 < xs)
    (eJG : JG = 2 * j1 * (cos (0 + 0) + cos (0 - 0) + cos (0 + 0) + cos (0 - 0) + cos (0 + 0) + cos (0 - 0)) + 2 * j2 * (cos (2 * 0) + cos (2 * 0) + cos (2 * 0)))
    (ewG : wG = (j1 + j2) / 6 * (2 + 2 + 2) ^ 2 + (2 * j2 - j1) / 12 * ((2 - 2) ^ 2 + (2 - 2) ^ 2 + (2 - 2) ^ 2)) :
    8 * xs * (1 - xs) * (3 * j2 - wG) = (-4) * xs * (1 - xs) * JG := by
  subst ewG eJG
  simp
  ring

/-- For CuAu order, the octahedron expression 8x(1−x)(3·j2 − wX) for k_BT at the instability equals the wave expression −4x(1−x)·JX. -/
theorem cuau_instability_expressions_agree (j1 j2 xs JX wX : ℝ) (hxs : 0 < xs)
    (eJX : JX = 2 * j1 * (cos (π + 0) + cos (π - 0) + cos (0 + 0) + cos (0 - 0) + cos (0 + π) + cos (0 - π)) + 2 * j2 * (cos (2 * π) + cos (2 * 0) + cos (2 * 0)))
    (ewX : wX = (j1 + j2) / 6 * ((-2) + 2 + 2) ^ 2 + (2 * j2 - j1) / 12 * (((-2) - 2) ^ 2 + (2 - 2) ^ 2 + (2 - (-2)) ^ 2)) :
    8 * xs * (1 - xs) * (3 * j2 - wX) = (-4) * xs * (1 - xs) * JX := by
  subst ewX eJX
  simp
  ring

/-- The energy of mixing per cation, the random alloy's JG·(2x−1)²/2 minus a pure compound's JG/2, equals (−24·j1 − 12·j2)·x(1−x). -/
theorem random_alloy_mixing_energy (j1 j2 xs JG : ℝ) (hxs : 0 < xs)
    (eJG : JG = 2 * j1 * (cos (0 + 0) + cos (0 - 0) + cos (0 + 0) + cos (0 - 0) + cos (0 + 0) + cos (0 - 0)) + 2 * j2 * (cos (2 * 0) + cos (2 * 0) + cos (2 * 0))) :
    JG * ((2 * xs - 1) ^ 2 - 1) / 2 = ((-24) * j1 - 12 * j2) * xs * (1 - xs) := by
  subst eJG
  simp
  ring

end FourierAndOctahedronIdentitiesForPair
